import Mathlib

/-!
# Surface segregation and nickel pairs in a nickel–copper layer

The top atomic layer of a nickel–copper film holds nickel or copper on each site.

For segregation, film and surface are ideal random solutions in equilibrium. The nickel fraction is y in the film and xs = y·b/(1 − y + y·b) at the surface. Here b = exp(−ε/(k_B·T)), and ε is the composition-independent energy to move a nickel atom from film to surface and a copper atom back.

For nickel pairs on neighbouring sites, x is the nickel fraction of the layer. In the domain model, a fraction a of the layer consists of large pure domains, with a share x of their area nickel and negligible boundaries; the rest is random with nickel fraction x. In the short-range-order description, a is the Warren–Cowley parameter 1 − P/(1 − x), where P is the probability that a neighbour of a nickel atom is copper.
-/

open Real

namespace SurfaceSegregationAndNickelPairsIn

/-- At fixed b, the logarithmic slope d ln xs / d ln y of the surface nickel fraction against the film nickel fraction equals (1 − xs)/(1 − y). -/
theorem log_slope_of_surface_fraction_against_film_fraction (y b xs : ℝ) (hy : 0 < y) (hb : 0 < b) (hne : 1 - y + y * b ≠ 0) (hne1 : 1 - y ≠ 0)
    (exs : xs = y * b / (1 - y + y * b)) :
    y * deriv (fun y ↦ log (y * b / (1 - y + y * b))) y = (1 - xs) / (1 - y) := by
  subst exs
  have hder : HasDerivAt (fun y ↦ log (y * b / (1 - y + y * b))) _ y :=
    (((hasDerivAt_id' _).mul_const b).fun_div (((hasDerivAt_id' _).const_sub 1).fun_add ((hasDerivAt_id' _).mul_const b)) hne).log (by positivity)
  rw [hder.deriv]
  field_simp
  ring

/-- The nickel-pair probability of the domain model with domain fraction a equals the nickel-pair probability for a Warren–Cowley parameter of the same value a. -/
theorem domain_pair_probability_eq_warren_cowley_pair_probability (x a : ℝ) (hx : 0 < x) (ha : 0 < a) :
    a * x + (1 - a) * x ^ 2 = x * (1 - (1 - x) * (1 - a)) := by
  ring

end SurfaceSegregationAndNickelPairsIn
